import Mathlib

/-!
# Oxygen release from chamber walls and the purge time in atomic layer etching of carbon

In atomic layer etching of carbon, an oxygen step fills independent wall sites whose desorption energies En are spread evenly over a band. They empty by first-order desorption, without refilling, at the rate constant lam = nus·exp(−En/th). Here t is the time since the oxygen step, nus the prefactor, and th Boltzmann's constant times the constant wall temperature.

After a purge, ion activation lasts a time Ts, during which a fixed fraction of the released oxygen removes carbon. For t between the band-edge lifetimes and far from both, the extra etch rate is approximately Bs/t. The length Bs is the reacting fraction times th times the number of wall sites per unit energy, divided by the wafer area and the carbon number density. With this rate, the shortest purge keeping the extra thickness lost per cycle at or below es is Ts/(exp(es/Bs) − 1).
-/

open Real

namespace OxygenReleaseFromChamberWallsAnd

/-- The occupied fraction exp(−lam·t) of the sites with rate constant lam has a time derivative equal to −lam times itself. -/
theorem occupation_obeys_first_order_desorption (t lam : ℝ) (ht : 0 < t) (hlam : 0 < lam) :
    deriv (fun t ↦ exp ((-lam) * t)) t = (-lam) * exp ((-lam) * t) := by
  have hder : HasDerivAt (fun t ↦ exp ((-lam) * t)) _ t :=
    ((hasDerivAt_id' _).const_mul (-lam)).exp
  rw [hder.deriv]
  ring

/-- The derivative of the rate constant nus·exp(−En/th) with respect to the desorption energy En is minus the rate constant divided by th. -/
theorem rate_constant_deriv_energy (En th nus : ℝ) (hEn : 0 < En) (hth : 0 < th) (hnus : 0 < nus) :
    deriv (fun En ↦ nus * exp ((-En) / th)) En = (-nus) * exp ((-En) / th) / th := by
  have hder : HasDerivAt (fun En ↦ nus * exp ((-En) / th)) _ En :=
    ((hasDerivAt_id' _).fun_neg.div_const th).exp.const_mul nus
  rw [hder.deriv]
  ring

/-- With lam = nus·exp(−En/th), the derivative of (th/t)·exp(−lam·t) with respect to En is lam·exp(−lam·t), the release rate per site of that energy at time t. -/
theorem release_rate_antiderivative_in_energy (t En th nus : ℝ) (ht : 0 < t) (hEn : 0 < En) (hth : 0 < th) (hnus : 0 < nus) :
    deriv (fun En ↦ th / t * exp ((-nus) * exp ((-En) / th) * t)) En = nus * exp ((-En) / th) * exp ((-nus) * exp ((-En) / th) * t) := by
  have hder : HasDerivAt (fun En ↦ th / t * exp ((-nus) * exp ((-En) / th) * t)) _ En :=
    ((((hasDerivAt_id' _).fun_neg.div_const th).exp.const_mul (-nus)).mul_const t).exp.const_mul (th / t)
  rw [hder.deriv]
  field_simp

/-- The energy th·ln(nus·t), which marks the boundary between empty and full sites, has the time derivative th/t. -/
theorem emptying_boundary_speed (t th nus : ℝ) (ht : 0 < t) (hth : 0 < th) (hnus : 0 < nus) :
    deriv (fun t ↦ th * log (nus * t)) t = th / t := by
  have hder : HasDerivAt (fun t ↦ th * log (nus * t)) _ t :=
    (((hasDerivAt_id' _).const_mul nus).log (by positivity)).const_mul th
  rw [hder.deriv]
  field_simp

/-- At fixed activation time Ts and loss limit es, the derivative of the shortest purge Ts/(exp(es/Bs) − 1) with respect to the length Bs is Ts·es·exp(es/Bs)/(Bs²·(exp(es/Bs) − 1)²). -/
theorem shortest_purge_deriv_loss_coefficient (Bs Ts es : ℝ) (hBs : 0 < Bs) (hTs : 0 < Ts) (hes : 0 < es) (hne : exp (es / Bs) - 1 ≠ 0)
    (hne1 : Bs ^ 2 * (exp (es / Bs) - 1) ^ 2 ≠ 0) :
    deriv (fun Bs ↦ Ts / (exp (es / Bs) - 1)) Bs = Ts * es * exp (es / Bs) / (Bs ^ 2 * (exp (es / Bs) - 1) ^ 2) := by
  have hder : HasDerivAt (fun Bs ↦ Ts / (exp (es / Bs) - 1)) _ Bs :=
    (hasDerivAt_const _ Ts).fun_div (((hasDerivAt_const _ es).fun_div (hasDerivAt_id' _) (by positivity)).exp.sub_const 1) hne
  rw [hder.deriv]
  field_simp
  ring

end OxygenReleaseFromChamberWallsAnd
